import Mathlib

/-!
# Metamagnetic transition in a sixth-order magnetic energy

The energy of a metal at spin moment M is modelled as E(M) = aM²/2 + bM⁴/4 + cc·M⁶/6, with a > 0, b < 0 and cc > 0; bb stands for −b. In a uniform field B, the equilibrium moment minimises E − BM. At a first-order transition, two different positive moments M₁ and M₂ both do so; s = M₁ + M₂ is their sum, p = M₁M₂ their product, and t = p/s². The coefficient ratio is r = a·cc/b², which in terms of t reads r = 3(1 − t + 3t²)/(4(2 − 3t)²), and q denotes (4 + 9t)/(2 − 3t). For a ferromagnet at zero field, M₀ is a nonzero moment that minimises E, and y = cc·M₀²/bb.
-/

open Real

namespace MetamagneticTransitionInASixthOrder

/-- With a = (cc/3)(s⁴ − s²p + 3p²), b = (2cc/3)(3p − 2s²) and B = cc·s³p/3, the energy in the field, E − BM, plus the constant cc·p²(s² + p)/6 equals (cc/6)(M² − sM + p)²((M + s)² + p). -/
theorem energy_in_field_factors_at_transition_moments (M s p cc : ℝ) (hM : 0 < M) (hs : 0 < s) (hp : 0 < p) (hcc : 0 < cc) :
    cc / 6 * (M ^ 2 - s * M + p) ^ 2 * ((M + s) ^ 2 + p) = cc / 3 * (s ^ 4 - s ^ 2 * p + 3 * p ^ 2) * M ^ 2 / 2 + 2 * cc / 3 * (3 * p - 2 * s ^ 2) * M ^ 4 / 4 + cc * M ^ 6 / 6 - cc * s ^ 3 * p / 3 * M + cc * p ^ 2 * (s ^ 2 + p) / 6 := by
  ring

/-- When the coefficient ratio r is written in terms of t, 80r − 11 is the square of q = (4 + 9t)/(2 − 3t). -/
theorem eighty_r_sub_eleven_eq_q_sq (t : ℝ) (ht : 0 < t) (hne : 4 * (2 - 3 * t) ^ 2 ≠ 0) (hne1 : 2 - 3 * t ≠ 0) :
    80 * 3 * (1 - t + 3 * t ^ 2) / (4 * (2 - 3 * t) ^ 2) - 11 = ((4 + 9 * t) / (2 - 3 * t)) ^ 2 := by
  field_simp
  ring

/-- The quantity t, the product of the two transition moments divided by the square of their sum, is recovered from q as 2(q − 2)/(3(q + 3)). -/
theorem product_over_sum_sq_recovered_from_q (t : ℝ) (ht : 0 < t) (hne : 3 * ((4 + 9 * t) / (2 - 3 * t) + 3) ≠ 0)
    (hne1 : 2 - 3 * t ≠ 0) :
    2 * ((4 + 9 * t) / (2 - 3 * t) - 2) / (3 * ((4 + 9 * t) / (2 - 3 * t) + 3)) = t := by
  grind

/-- With M₀² = bb·y/cc, a = (bb²/cc)·y(1 − y) and b = −bb, the zero-field energy E(M) plus a constant independent of M equals (cc/6)(M² − M₀²)²(M² + (bb/cc)(2y − 3/2)). -/
theorem zero_field_energy_factors_at_ferromagnetic_moment (M cc bb y : ℝ) (hM : 0 < M) (hcc : 0 < cc) (hbb : 0 < bb) (hy : 0 < y) :
    cc / 6 * (M ^ 2 - bb * y / cc) ^ 2 * (M ^ 2 + bb / cc * (2 * y - 3 / 2)) = bb ^ 2 / cc * y * (1 - y) * M ^ 2 / 2 - bb * M ^ 4 / 4 + cc * M ^ 6 / 6 + cc / 6 * (bb * y / cc) ^ 2 * bb / cc * (2 * y - 3 / 2) := by
  field_simp
  ring

end MetamagneticTransitionInASixthOrder
